import Mathlib

/-!
# Spherical voids in an elastic solid: strain amplification and the change of moduli with porosity

Porosity P grows in an isotropic, linearly elastic solid by repeated addition of dilute, randomly placed, traction-free spherical voids, each generation seeing a homogeneous host. The host has bulk modulus Kh, shear modulus Gh, ratio KG = Kh/Gh, Young's modulus E and Poisson ratio nu (assumed positive). A void has radius a; r = |x| is the distance from its centre.

Under remote hydrostatic tension sm, the radial displacement is sm·r/(3Kh) + sm·a³/(4Gh·r²). Under remote traceless strain e, the displacement is v + Cc·a³·w + Dd·a⁵·∇ψ, where v = e·x, ψ = (x·v)/r⁵ and w = 2(1−2nu)v/r³ + 3ψx. The ratio of void strain to remote strain is bK under hydrostatic load and bG under shear. With τ = −ln(1−P), fl is d(nu)/dτ and bE is −d(ln E)/dτ. The coefficients' closed forms in nu enter as hypotheses.
-/

open Real

namespace SphericalVoidsInAnElasticSolid

/-- Under hydrostatic tension, the radial displacement of the void surface divided by the radius equals the remote strain sm/(3Kh) times 1 + 3Kh/(4Gh). -/
theorem hydrostatic_void_surface_strain (a Kh Gh sm : ℝ) (ha : 0 < a) (hKh : 0 < Kh) (hGh : 0 < Gh) (hsm : 0 < sm) :
    (sm * a / (3 * Kh) + sm * a ^ 3 / (4 * Gh * a ^ 2)) / a = sm / (3 * Kh) * (1 + 3 * Kh / (4 * Gh)) := by
  field_simp

/-- With the ratio of bulk to shear modulus KG = 2(1+nu)/(3(1−2nu)), the hydrostatic amplification factor 1 + 3KG/4 equals bK = 3(1−nu)/(2(1−2nu)). -/
theorem bulk_amplification_in_terms_of_poisson_ratio (nu KG bK : ℝ) (hnu : 0 < nu) (hne : 3 * (1 - 2 * nu) ≠ 0) (hne1 : 2 * (1 - 2 * nu) ≠ 0)
    (eKG : KG = 2 * (1 + nu) / (3 * (1 - 2 * nu)))
    (ebK : bK = 3 * (1 - nu) / (2 * (1 - 2 * nu))) :
    1 + 3 * KG / 4 = bK := by
  subst ebK eKG
  grind

/-- The constants Cc = 5/(2(7−5nu)) and Dd = 3/(2(7−5nu)) satisfy 2 + 4(1+nu)Cc = 16Dd, one of the two conditions for a traction-free void surface under shear. -/
theorem shear_constants_satisfy_traction_condition (nu Cc Dd : ℝ) (hnu : 0 < nu) (hne : 2 * (7 - 5 * nu) ≠ 0)
    (eCc : Cc = 5 / (2 * (7 - 5 * nu))) (eDd : Dd = 3 / (2 * (7 - 5 * nu))) :
    2 + 4 * (1 + nu) * Cc = 16 * Dd := by
  subst eDd eCc
  grind

/-- The difference bG − bK between the shear and hydrostatic amplification factors equals 9(1−nu)(1−5nu)/(2(1−2nu)(7−5nu)). -/
theorem shear_minus_bulk_amplification_factorized (nu bG bK : ℝ) (hnu : 0 < nu) (hne : 7 - 5 * nu ≠ 0) (hne1 : 2 * (1 - 2 * nu) ≠ 0)
    (hne2 : 2 * (1 - 2 * nu) * (7 - 5 * nu) ≠ 0) (ebG : bG = 15 * (1 - nu) / (7 - 5 * nu))
    (ebK : bK = 3 * (1 - nu) / (2 * (1 - 2 * nu))) :
    bG - bK = 9 * (1 - nu) * (1 - 5 * nu) / (2 * (1 - 2 * nu) * (7 - 5 * nu)) := by
  subst ebK ebG
  grind

/-- With bG = 15(1−nu)/(7−5nu) and fl = 3(1−nu²)(1−5nu)/(2(7−5nu)), the expression bG − fl/(1+nu) for the logarithmic decay rate of Young's modulus equals bE = 3(1−nu)(9+5nu)/(2(7−5nu)). -/
theorem young_modulus_decay_rate_closed_form (nu bE bG fl : ℝ) (hnu : 0 < nu) (hne : 2 * (7 - 5 * nu) ≠ 0) (hne1 : 7 - 5 * nu ≠ 0)
    (ebE : bE = 3 * (1 - nu) * (9 + 5 * nu) / (2 * (7 - 5 * nu)))
    (ebG : bG = 15 * (1 - nu) / (7 - 5 * nu))
    (efl : fl = 3 * (1 - nu ^ 2) * (1 - 5 * nu) / (2 * (7 - 5 * nu))) :
    bG - fl / (1 + nu) = bE := by
  subst efl ebG ebE
  field_simp
  ring

/-- Where fl is nonzero, its reciprocal, which stands for dτ/d(nu), has the partial fraction decomposition 25/(6(1−5nu)) − 1/(6(1−nu)) + 2/(3(1+nu)). -/
theorem inverse_poisson_ratio_rate_partial_fractions (nu fl : ℝ) (hnu : 0 < nu) (hne : 2 * (7 - 5 * nu) ≠ 0) (hne1 : fl ≠ 0)
    (hne2 : 6 * (1 - 5 * nu) ≠ 0) (hne3 : 6 * (1 - nu) ≠ 0)
    (efl : fl = 3 * (1 - nu ^ 2) * (1 - 5 * nu) / (2 * (7 - 5 * nu))) :
    1 / fl = 25 / (6 * (1 - 5 * nu)) - 1 / (6 * (1 - nu)) + 2 / (3 * (1 + nu)) := by
  subst efl
  grind

/-- Where fl is nonzero, the quotient bE/fl, which stands for −d(ln E)/d(nu), has the partial fraction decomposition 25/(3(1−5nu)) + 2/(3(1+nu)). -/
theorem young_decay_rate_over_poisson_rate_partial_fractions (nu bE fl : ℝ) (hnu : 0 < nu) (hne : 2 * (7 - 5 * nu) ≠ 0) (hne1 : fl ≠ 0)
    (hne2 : 3 * (1 - 5 * nu) ≠ 0)
    (ebE : bE = 3 * (1 - nu) * (9 + 5 * nu) / (2 * (7 - 5 * nu)))
    (efl : fl = 3 * (1 - nu ^ 2) * (1 - 5 * nu) / (2 * (7 - 5 * nu))) :
    bE / fl = 25 / (3 * (1 - 5 * nu)) + 2 / (3 * (1 + nu)) := by
  subst efl ebE
  grind

end SphericalVoidsInAnElasticSolid
